import Mathlib

/-!
# Electron release from a pair of charged traps: Poole and Poole–Frenkel laws

Two equal traps, each of charge +q when empty, lie a distance s apart in a uniform dielectric of absolute permittivity ε. One electron sits in the first trap, and a uniform field of magnitude F pushes it towards the second. It is released over the barrier between them. The neighbour's charge lowers both the barrier and the trapped level.

u is the distance from the occupied trap along the axis, divided by s. f is the field divided by q/(πεs²). Energies are in units of q²/(πεs) and are counted from the band edge far from both traps at zero field. The lowering of the activation energy is relative to an isolated trap without field.
-/

open Real

namespace ElectronReleaseFromAPairOf

/-- With the field f = (1 − 2u)/(4u²(1 − u)²) that puts the barrier top at u, the depth of the barrier top below the energy zero is (2 − 3u)/(4u(1 − u)²). -/
theorem barrier_top_depth_from_position (u : ℝ) (hu : 0 < u) (hne : 4 * u * (1 - u) ≠ 0) (hne1 : 4 * u ^ 2 * (1 - u) ^ 2 ≠ 0)
    (hne2 : 4 * u * (1 - u) ^ 2 ≠ 0) :
    1 / (4 * u * (1 - u)) + (1 - 2 * u) / (4 * u ^ 2 * (1 - u) ^ 2) * u = (2 - 3 * u) / (4 * u * (1 - u) ^ 2) := by
  field_simp
  ring

/-- At the point u = 1/(2√f) between the traps, where an isolated trap would have its barrier top, the neighbour's charge lowers the electron's potential energy by 1/(4(2√f − 1)) more than the 1/4 by which it lowers the trapped level. -/
theorem neighbour_lowering_at_isolated_trap_barrier_top (f : ℝ) (hf : 0 < f) (hne : 4 * (1 - 1 / (2 * √f)) ≠ 0) (hne1 : 4 * (2 * √f - 1) ≠ 0) :
    1 / (4 * (1 - 1 / (2 * √f))) - 1 / 4 = 1 / (4 * (2 * √f - 1)) := by
  grind

/-- The lowering of the activation energy by the linear Poole law, 3/4 + f/2, exceeds the Poole–Frenkel lowering √f by (√f − 1)²/2 + 1/4. -/
theorem poole_minus_poole_frenkel_lowering (f : ℝ) (hf : 0 < f) :
    3 / 4 + f / 2 - √f = (√f - 1) ^ 2 / 2 + 1 / 4 := by
  grind

end ElectronReleaseFromAPairOf
